import Mathlib

/-!
# Potential rise at a rounded gate edge in an oxide

A rounded metal gate edge emits electrons into a uniform, charge-free oxide. Its surface is treated as part of a cylinder or, for a corner, of a sphere, and the field is radial. The radius of the surface is r, and x is the distance from the surface into the oxide. The potential rise from the surface to x, divided by the magnitude of the surface field, is the length r ln(1 + x/r) for the cylinder and r x/(r + x) for the sphere.

For the cylinder, t = x/r is the distance in units of the radius. The potential rise is then proportional to ln(1 + t) at fixed r and surface field. The function g(t) = t/[(1 + t) ln(1 + t)] is the derivative of ln(ln(1 + t)) with respect to ln t.
-/

open Real

namespace PotentialRiseAtARoundedGate

/-- For the cylinder, the potential rise divided by the magnitude of the surface field, r ln(1 + x/r), has the derivative r/(r + x) with respect to x. -/
theorem deriv_cylinder_potential_rise (r x : ℝ) (hr : 0 < r) (hx : 0 < x) :
    deriv (fun x ↦ r * log (1 + x / r)) x = r / (r + x) := by
  have hder : HasDerivAt (fun x ↦ r * log (1 + x / r)) _ x :=
    ((((hasDerivAt_id' _).div_const r).const_add 1).log (by positivity)).const_mul r
  rw [hder.deriv]
  field_simp

/-- For the sphere, the potential rise divided by the magnitude of the surface field, r x/(r + x), has the derivative r²/(r + x)² with respect to x. -/
theorem deriv_sphere_potential_rise (r x : ℝ) (hr : 0 < r) (hx : 0 < x) :
    deriv (fun x ↦ r * x / (r + x)) x = r ^ 2 / (r + x) ^ 2 := by
  have hder : HasDerivAt (fun x ↦ r * x / (r + x)) _ x :=
    ((hasDerivAt_id' _).const_mul r).fun_div ((hasDerivAt_id' _).const_add r) (by positivity)
  rw [hder.deriv]
  ring

/-- For t > 0, the reciprocal of g(t), which is (1 + t) ln(1 + t)/t, has the derivative [t − ln(1 + t)]/t² with respect to t. -/
theorem deriv_reciprocal_log_sensitivity (t : ℝ) (ht : 0 < t) :
    deriv (fun t ↦ (1 + t) * log (1 + t) / t) t = (t - log (1 + t)) / t ^ 2 := by
  have hder : HasDerivAt (fun t ↦ (1 + t) * log (1 + t) / t) _ t :=
    (((hasDerivAt_id' _).const_add 1).fun_mul (((hasDerivAt_id' _).const_add 1).log (by positivity))).fun_div (hasDerivAt_id' _) (by positivity)
  rw [hder.deriv]
  field_simp
  ring

end PotentialRiseAtARoundedGate
